import Mathlib

/-!
# Step width of a quadratic conversion ramp matched to shot noise

A pixel signal of mean S electrons has shot noise of variance S and independent read noise rho, so its total noise is √(rho² + S) electrons. A converter's step is to be k times this noise. Treating the code number as continuous gives a quadratic ramp, on which the noise grows linearly with the code number, by k/2 per code. The theorems take this linear law as their premise: qa = rho + k·m/2 is the noise at the lower edge of code m, and qb = rho + k·(m + 1)/2 is the noise at its upper edge. Here k, rho and m are positive real numbers. Since the signal is the squared noise minus rho², the difference qb² − qa² is the width of the code's step in electrons.
-/

open Real

namespace StepWidthOfAQuadraticConversion

/-- On the quadratic ramp, the step width qb² − qa² equals k times the mean of the noise at the code's two edges. -/
theorem step_eq_factor_times_mean_edge_noise (k rho m qa qb : ℝ) (hk : 0 < k) (hrho : 0 < rho) (hm : 0 < m)
    (eqa : qa = rho + k * m / 2) (eqb : qb = rho + k * (m + 1) / 2) :
    qb ^ 2 - qa ^ 2 = k * (qa + qb) / 2 := by
  subst eqb eqa
  ring

/-- On the quadratic ramp, the step width qb² − qa² exceeds k times the noise at the code's lower edge by exactly k²/4. -/
theorem step_exceeds_lower_edge_match_by_constant (k rho m qa qb : ℝ) (hk : 0 < k) (hrho : 0 < rho) (hm : 0 < m)
    (eqa : qa = rho + k * m / 2) (eqb : qb = rho + k * (m + 1) / 2) :
    qb ^ 2 - qa ^ 2 = k * qa + k ^ 2 / 4 := by
  subst eqb eqa
  ring

end StepWidthOfAQuadraticConversion
